import Mathlib

/-!
# Logarithmic slope of a diode with series resistance

A solar cell in the dark is modelled as a junction in series with an ohmic resistance rs, without a shunt path and at uniform temperature T. The junction current is x = i0·(exp(Vj/a) − 1), where Vj is the junction voltage, i0 the saturation current and a = n·k_B·T/q, with ideality factor n and elementary charge q. Both i0 and n are independent of Vj. The terminal voltage at current x is then V(x) = a·ln(1 + x/i0) + x·rs.

For two current readings, r is the ratio of the second current to the first. The quantity 2(r − 1)/(r + 1) is their difference divided by their arithmetic mean, and ln r is the difference of their logarithms.
-/

open Real

namespace LogarithmicSlopeOfADiodeWith

/-- For a positive current x, the slope of the terminal voltage with respect to the logarithm of the current, x·dV/dx, equals a·x/(x + i0) + x·rs. -/
theorem logarithmic_slope_of_terminal_voltage (i0 rs a x : ℝ) (hi0 : 0 < i0) (hrs : 0 < rs) (ha : 0 < a) (hx : 0 < x) :
    x * deriv (fun x ↦ a * log (1 + x / i0) + x * rs) x = a * x / (x + i0) + x * rs := by
  have hder : HasDerivAt (fun x ↦ a * log (1 + x / i0) + x * rs) _ x :=
    (((((hasDerivAt_id' _).div_const i0).const_add 1).log (by positivity)).const_mul a).fun_add ((hasDerivAt_id' _).mul_const rs)
  rw [hder.deriv]
  field_simp
  ring

/-- For a positive current ratio r, the derivative of ln r − 2(r − 1)/(r + 1) with respect to r is (r − 1)²/(r(r + 1)²). -/
theorem deriv_log_ratio_sub_relative_difference (r : ℝ) (hr : 0 < r) :
    deriv (fun r ↦ log r - 2 * (r - 1) / (r + 1)) r = (r - 1) ^ 2 / (r * (r + 1) ^ 2) := by
  have hder : HasDerivAt (fun r ↦ log r - 2 * (r - 1) / (r + 1)) _ r :=
    ((hasDerivAt_id' _).log (by positivity)).fun_sub ((((hasDerivAt_id' _).sub_const 1).const_mul 2).fun_div ((hasDerivAt_id' _).add_const 1) (by positivity))
  rw [hder.deriv]
  field_simp
  ring

end LogarithmicSlopeOfADiodeWith
